import Mathlib

/-!
# Bending modulus and Voigt-averaged Lamé constants of a metal layer

A probed pad of nickel-plated copper is modelled as a thin elastic plate on a dielectric. One wave of its deflection bends it along one direction, with no strain across that direction and no stress through the thickness. Each metal layer then responds with the modulus Q = 4μ(λ + μ)/(λ + 2μ), where λ and μ are its Lamé constants. In the theorem on Q, ca is λ and cb is μ, both assumed positive.

The grains are assumed randomly oriented and under uniform strain, so the Lamé constants are taken as the Voigt averages λ = (C₁₁ + 4C₁₂ − 2C₄₄)/5 and μ = (C₁₁ − C₁₂ + 3C₄₄)/5. In the two theorems on these averages, ca, cb and cc are instead the crystal's elastic constants C₁₁, C₁₂ and C₄₄, all assumed positive, while lamV is λ and muV is μ.
-/

open Real

namespace BendingModulusAndVoigtAveragedLam

/-- For positive Lamé constants λ and μ, the expression λ + 2μ − λ²/(λ + 2μ) equals the layer modulus Q = 4μ(λ + μ)/(λ + 2μ). -/
theorem layer_bending_modulus_two_forms (ca cb : ℝ) (hca : 0 < ca) (hcb : 0 < cb) :
    ca + 2 * cb - ca ^ 2 / (ca + 2 * cb) = 4 * cb * (ca + cb) / (ca + 2 * cb) := by
  field_simp
  ring

/-- The Voigt-averaged Lamé constants satisfy 9λ + 6μ = 3C₁₁ + 6C₁₂. -/
theorem voigt_lame_combination_independent_of_c44 (ca cb cc lamV muV : ℝ) (hca : 0 < ca) (hcb : 0 < cb) (hcc : 0 < cc)
    (elamV : lamV = (ca + 4 * cb - 2 * cc) / 5) (emuV : muV = (ca - cb + 3 * cc) / 5) :
    9 * lamV + 6 * muV = 3 * ca + 6 * cb := by
  subst emuV elamV
  ring

/-- The Voigt-averaged Lamé constants satisfy 3λ + 12μ = 3C₁₁ + 6C₄₄. -/
theorem voigt_lame_combination_independent_of_c12 (ca cb cc lamV muV : ℝ) (hca : 0 < ca) (hcb : 0 < cb) (hcc : 0 < cc)
    (elamV : lamV = (ca + 4 * cb - 2 * cc) / 5) (emuV : muV = (ca - cb + 3 * cc) / 5) :
    3 * lamV + 12 * muV = 3 * ca + 6 * cc := by
  subst emuV elamV
  ring

end BendingModulusAndVoigtAveragedLam
